import Mathlib

/-!
# Chiral anomaly conductivity of a pair of Weyl nodes: limits and scaling

Two isotropic Weyl nodes, R and L, have speed vs and chemical potential ms. The elementary charge is ee, hb is ħ, Bs the magnetic field, Ef the electric field along it; ts and tv are the intranode and internode relaxation times. All these are positive. The chiral anomaly drives the density imbalance n_R − n_L at the rate pump, adding conductivity along the field: dsw for weak fields, dsq in the quantum limit, both at zero temperature. The conductivity scale is sQs = ee²·ms²·tv/(4π²·hb³·vs); s0s is the Drude conductivity. The reduced field is bs = 2·ee·hb·vs²·Bs/ms², and ws = ω_c·ts, with cyclotron frequency ω_c = ee·Bs·vs²/ms. Per node, gQ is the zeroth Landau level's density of states and g0 the zero-field density of states at ms. The expressions for these quantities are hypotheses; the theorems check algebraic relations among them.
-/

open Real

namespace ChiralAnomalyConductivityOfAPair

/-- The pumping rate, taken as twice the Landau degeneracy per area ee·Bs/(2π·hb) times the rate of change of wave number ee·Ef/hb, divided by 2π, equals ee²·Ef·Bs/(2π²·hb²). -/
theorem anomaly_pumping_rate (ee hb Bs Ef pump : ℝ) (hee : 0 < ee) (hhb : 0 < hb) (hBs : 0 < Bs) (hEf : 0 < Ef)
    (epump : pump = 2 * (ee * Bs / (2 * π * hb)) * (ee * Ef / hb) / (2 * π)) :
    pump = ee ^ 2 * Ef * Bs / (2 * π ^ 2 * hb ^ 2) := by
  subst epump
  ring

/-- The product of the elementary charge, the speed and the zeroth Landau level's density of states equals ee²·Bs/(4π²·hb²), the current density per unit chemical potential difference between the nodes. -/
theorem zeroth_level_current_coefficient (ee hb vs Bs gQ : ℝ) (hee : 0 < ee) (hhb : 0 < hb) (hvs : 0 < vs) (hBs : 0 < Bs)
    (egQ : gQ = ee * Bs / (4 * π ^ 2 * hb ^ 2 * vs)) :
    ee * vs * gQ = ee ^ 2 * Bs / (4 * π ^ 2 * hb ^ 2) := by
  subst egQ
  field_simp

/-- The quantum-limit anomaly conductivity equals the conductivity scale sQs times the reduced field bs. -/
theorem quantum_limit_conductivity_linear_in_reduced_field (ee hb vs ms Bs tv bs dsq sQs : ℝ) (hee : 0 < ee) (hhb : 0 < hb) (hvs : 0 < vs)
    (hms : 0 < ms) (hBs : 0 < Bs) (htv : 0 < tv)
    (ebs : bs = 2 * ee * hb * vs ^ 2 * Bs / ms ^ 2)
    (edsq : dsq = ee ^ 3 * vs * Bs * tv / (2 * π ^ 2 * hb ^ 2))
    (esQs : sQs = ee ^ 2 * ms ^ 2 * tv / (4 * π ^ 2 * hb ^ 3 * vs)) :
    sQs * bs = dsq := by
  subst esQs edsq ebs
  field_simp
  ring

/-- The zeroth Landau level's density of states, multiplied by 4/bs, equals the zero-field density of states at the chemical potential. -/
theorem zero_field_dos_from_zeroth_level_dos (ee hb vs ms Bs bs g0 gQ : ℝ) (hee : 0 < ee) (hhb : 0 < hb) (hvs : 0 < vs) (hms : 0 < ms)
    (hBs : 0 < Bs) (ebs : bs = 2 * ee * hb * vs ^ 2 * Bs / ms ^ 2)
    (eg0 : g0 = ms ^ 2 / (2 * π ^ 2 * hb ^ 3 * vs ^ 3))
    (egQ : gQ = ee * Bs / (4 * π ^ 2 * hb ^ 2 * vs)) :
    gQ * 4 / bs = g0 := by
  subst egQ eg0 ebs
  field_simp

/-- The leading weak-field anomaly conductivity equals the conductivity scale sQs times bs²/4. -/
theorem weak_field_conductivity_quadratic_in_reduced_field (ee hb vs ms Bs tv bs dsw sQs : ℝ) (hee : 0 < ee) (hhb : 0 < hb) (hvs : 0 < vs)
    (hms : 0 < ms) (hBs : 0 < Bs) (htv : 0 < tv)
    (ebs : bs = 2 * ee * hb * vs ^ 2 * Bs / ms ^ 2)
    (edsw : dsw = ee ^ 4 * vs ^ 3 * Bs ^ 2 * tv / (4 * π ^ 2 * hb * ms ^ 2))
    (esQs : sQs = ee ^ 2 * ms ^ 2 * tv / (4 * π ^ 2 * hb ^ 3 * vs)) :
    sQs * bs ^ 2 / 4 = dsw := by
  subst esQs edsw ebs
  field_simp
  ring

/-- The weak-field anomaly conductivity divided by the Drude conductivity equals 3·tv·bs²/(16·ts). -/
theorem anomaly_to_drude_conductivity_ratio (ee hb vs ms Bs tv ts bs dsw s0s : ℝ) (hee : 0 < ee) (hhb : 0 < hb) (hvs : 0 < vs)
    (hms : 0 < ms) (hBs : 0 < Bs) (htv : 0 < tv) (hts : 0 < ts)
    (ebs : bs = 2 * ee * hb * vs ^ 2 * Bs / ms ^ 2)
    (edsw : dsw = ee ^ 4 * vs ^ 3 * Bs ^ 2 * tv / (4 * π ^ 2 * hb * ms ^ 2))
    (es0s : s0s = ee ^ 2 * ms ^ 2 * ts / (3 * π ^ 2 * hb ^ 3 * vs)) :
    dsw / s0s = 3 * tv * bs ^ 2 / (16 * ts) := by
  subst es0s edsw ebs
  field_simp
  ring

/-- The anomaly part dsw of the planar Hall amplitude, divided by the orbital part s0s·ws²/(1 + ws²), equals η·(1 + ws²), where η = 3·hb²·tv/(4·ms²·ts³). -/
theorem anomaly_to_orbital_planar_hall_ratio (ee hb vs ms Bs tv ts dsw s0s ws : ℝ) (hee : 0 < ee) (hhb : 0 < hb) (hvs : 0 < vs)
    (hms : 0 < ms) (hBs : 0 < Bs) (htv : 0 < tv) (hts : 0 < ts)
    (edsw : dsw = ee ^ 4 * vs ^ 3 * Bs ^ 2 * tv / (4 * π ^ 2 * hb * ms ^ 2))
    (es0s : s0s = ee ^ 2 * ms ^ 2 * ts / (3 * π ^ 2 * hb ^ 3 * vs))
    (ews : ws = ee * Bs * vs ^ 2 * ts / ms) :
    dsw / (s0s * ws ^ 2 / (1 + ws ^ 2)) = 3 * hb ^ 2 * tv / (4 * ms ^ 2 * ts ^ 3) * (1 + ws ^ 2) := by
  subst ews es0s edsw
  field_simp

end ChiralAnomalyConductivityOfAPair
